import Mathlib

/-!
# Steady HF level in a recirculating cleanroom with chemical filters

HF leaks at mass rate gg into a well-mixed cleanroom of volume vol. Make-up air (volume flow q, outdoor HF concentration co) passes a filter of efficiency em; an equal flow is exhausted. Recirculated air (volume flow r) passes a separate filter of efficiency er. Parameters are constant and positive; concentrations are mass per volume.

Surfaces capture HF irreversibly: cb is the room concentration, csurf the concentration touching a surface, v the transport velocity across the intervening air layer, and sr the capture velocity. kk sums uptake velocity 1/(1/v + 1/sr) times area over all surfaces.

The total removal flow is st = q + er·r + kk, the steady concentration is cinf = (q·co·(1−em) + gg)/st, and ct = cinf + (c0−cinf)·exp(−st·t/vol) is the concentration at time t, starting from c0.
-/

open Real

namespace SteadyHfLevelInARecirculating

/-- At the surface concentration csurf = v·cb/(v + sr), the HF flux across the air layer, v·(cb − csurf), equals the capture flux sr·csurf. -/
theorem layer_flux_equals_capture_flux (v sr cb csurf : ℝ) (hv : 0 < v) (hsr : 0 < sr) (hcb : 0 < cb)
    (ecsurf : csurf = v * cb / (v + sr)) :
    v * (cb - csurf) = sr * csurf := by
  subst ecsurf
  field_simp
  ring

/-- At the surface concentration csurf = v·cb/(v + sr), the capture flux equals the room concentration cb times the uptake velocity 1/(1/v + 1/sr). -/
theorem capture_flux_equals_uptake_velocity_times_room_concentration (v sr cb csurf : ℝ) (hv : 0 < v) (hsr : 0 < sr) (hcb : 0 < cb)
    (ecsurf : csurf = v * cb / (v + sr)) :
    sr * csurf = cb / (1 / v + 1 / sr) := by
  subst ecsurf
  field_simp
  ring

/-- For t > 0, the concentration ct satisfies the HF mass balance: vol times its time derivative equals the input from make-up air, returned air and the leak, minus the losses to the exhaust, the recirculation return and the surfaces. -/
theorem exponential_relaxation_satisfies_mass_balance (q r em er co gg kk vol t c0 st cinf ct : ℝ) (hq : 0 < q) (hr : 0 < r) (hem : 0 < em)
    (her : 0 < er) (hco : 0 < co) (hgg : 0 < gg) (hkk : 0 < kk) (hvol : 0 < vol) (ht : 0 < t)
    (hc0 : 0 < c0) (est : st = q + er * r + kk)
    (ecinf : cinf = (q * co * (1 - em) + gg) / st)
    (ect : ct = cinf + (c0 - cinf) * exp ((-st) * t / vol)) :
    vol * deriv (fun t ↦ (q * co * (1 - em) + gg) / (q + er * r + kk) + (c0 - (q * co * (1 - em) + gg) / (q + er * r + kk)) * exp ((-(q + er * r + kk)) * t / vol)) t = q * co * (1 - em) + r * (1 - er) * ct + gg - (q + r) * ct - kk * ct := by
  subst ect ecinf est
  have hder : HasDerivAt (fun t ↦ (q * co * (1 - em) + gg) / (q + er * r + kk) + (c0 - (q * co * (1 - em) + gg) / (q + er * r + kk)) * exp ((-(q + er * r + kk)) * t / vol)) _ t :=
    ((((hasDerivAt_id' _).const_mul (-(q + er * r + kk))).div_const vol).exp.const_mul (c0 - (q * co * (1 - em) + gg) / (q + er * r + kk))).const_add ((q * co * (1 - em) + gg) / (q + er * r + kk))
  rw [hder.deriv]
  field_simp
  ring

/-- At t = 0, the concentration cinf + (c0 − cinf)·exp(−st·t/vol) equals c0. -/
theorem exponential_relaxation_starts_at_initial_concentration (q r em er co gg kk vol c0 : ℝ) (hq : 0 < q) (hr : 0 < r) (hem : 0 < em) (her : 0 < er)
    (hco : 0 < co) (hgg : 0 < gg) (hkk : 0 < kk) (hvol : 0 < vol) (hc0 : 0 < c0) :
    (q * co * (1 - em) + gg) / (q + er * r + kk) + (c0 - (q * co * (1 - em) + gg) / (q + er * r + kk)) * exp ((-(q + er * r + kk)) * 0 / vol) = c0 := by
  norm_num

/-- With the other parameters fixed, the derivative of the steady HF concentration with respect to the recirculation filter efficiency er is −r·cinf/st. -/
theorem steady_level_derivative_in_recirculation_filter_efficiency (q r em er co gg kk st cinf : ℝ) (hq : 0 < q) (hr : 0 < r) (hem : 0 < em) (her : 0 < er)
    (hco : 0 < co) (hgg : 0 < gg) (hkk : 0 < kk) (est : st = q + er * r + kk)
    (ecinf : cinf = (q * co * (1 - em) + gg) / st) :
    deriv (fun er ↦ (q * co * (1 - em) + gg) / (q + er * r + kk)) er = (-r) * cinf / st := by
  subst ecinf est
  have hder : HasDerivAt (fun er ↦ (q * co * (1 - em) + gg) / (q + er * r + kk)) _ er :=
    (hasDerivAt_const _ (q * co * (1 - em) + gg)).fun_div ((((hasDerivAt_id' _).mul_const r).const_add q).add_const kk) (by positivity)
  rw [hder.deriv]
  field_simp
  ring

/-- With the other parameters fixed, the derivative of the steady HF concentration with respect to the make-up flow q is (co·(1 − em) − cinf)/st: the concentration in the filtered make-up air minus the steady room concentration, divided by the total removal flow. -/
theorem steady_level_derivative_in_makeup_flow (q r em er co gg kk st cinf : ℝ) (hq : 0 < q) (hr : 0 < r) (hem : 0 < em) (her : 0 < er)
    (hco : 0 < co) (hgg : 0 < gg) (hkk : 0 < kk) (est : st = q + er * r + kk)
    (ecinf : cinf = (q * co * (1 - em) + gg) / st) :
    deriv (fun q ↦ (q * co * (1 - em) + gg) / (q + er * r + kk)) q = (co * (1 - em) - cinf) / st := by
  subst ecinf est
  have hder : HasDerivAt (fun q ↦ (q * co * (1 - em) + gg) / (q + er * r + kk)) _ q :=
    ((((hasDerivAt_id' _).mul_const co).mul_const (1 - em)).add_const gg).fun_div (((hasDerivAt_id' _).add_const (er * r)).add_const kk) (by positivity)
  rw [hder.deriv]
  field_simp

end SteadyHfLevelInARecirculating
